import Mathlib

/-!
# Hessian determinant of a model Al–Si–Mg liquid at equal Si and Mg fractions

A ternary Al–Si–Mg liquid is modelled with ideal mixing plus an interaction energy Wxy per mole, where x, y and z = 1 − x − y are the mole fractions of Si, Mg and Al. With G the molar Gibbs energy measured from the pure liquids and w = W/(RT), the Hessian determinant of G/(RT) with respect to x and y, multiplied by xyz, is D = 1 − xy(2w + w²z). This expression is taken as a premise. The theorems concern liquids with equal Si and Mg fractions, x = y = (1 − z)/2, so that xy = (1 − z)²/4. Their only variable is z, the mole fraction of Al, assumed positive. The last factor on each left-hand side is 2w + w²z at the chosen value of w.
-/

open Real

namespace HessianDeterminantOfAModelAl

/-- For equal Si and Mg fractions and w = −8, the scaled Hessian determinant D equals (1 − 2z)²(5 − 4z). -/
theorem scaled_hessian_det_factored_at_w_neg_eight (z : ℝ) (hz : 0 < z) :
    1 - (1 - z) ^ 2 / 4 * ((-16) + 64 * z) = (1 - 2 * z) ^ 2 * (5 - 4 * z) := by
  ring

/-- For equal Si and Mg fractions and w = 2, the scaled Hessian determinant D equals z(1 + z − z²). -/
theorem scaled_hessian_det_factored_at_w_two (z : ℝ) (hz : 0 < z) :
    1 - (1 - z) ^ 2 / 4 * (4 + 4 * z) = z * (1 + z - z ^ 2) := by
  ring

end HessianDeterminantOfAModelAl
